import Mathlib

/-!
# Donor depth and Hall reference energy with two valley groups

A semiconductor has two groups of conduction valleys, L and Δ, with the Δ edge at energy dl relative to the L edge. A donor has one orbital state from each group, at depth b1 below the L edge and b1 + wq below the Δ edge, mixed by the coupling vq. The donor depth is the distance from the lowest edge down to the lower mixed level.

The Δ-to-L ratios are rr for electron densities and ka for mobilities. The valleys are parabolic and non-degenerate, the mobilities isotropic and energy-independent, the magnetic field weak; edges, levels and ka do not depend on temperature. Acceptors partly compensate the donors, and the electron density is far below both the acceptor density and the donor excess. The Hall activation energy, without the T^(3/2) factor, is then a reference energy minus the thermal mean donor level. The reference energy lies (2f₁ − f₂)·dl above the L edge, with fⱼ = kaʲ·rr/(1 + kaʲ·rr).
-/

open Real

namespace DonorDepthAndHallReferenceEnergy

/-- With the L edge lowest, the derivative of the donor depth with respect to the edge separation dl is −½[1 − (dl − wq)/(2S)], where 2S = 2√((dl − wq)²/4 + vq²) is the distance between the two mixed donor levels. -/
theorem deriv_donor_depth_edge_separation (dl b1 wq vq : ℝ) (hdl : 0 < dl) (hb1 : 0 < b1) (hwq : 0 < wq) (hvq : 0 < vq)
    (hne : 2 * √((dl - wq) ^ 2 / 4 + vq ^ 2) ≠ 0) :
    deriv (fun dl ↦ (2 * b1 + wq - dl) / 2 + √((dl - wq) ^ 2 / 4 + vq ^ 2)) dl = (-(1 - (dl - wq) / (2 * √((dl - wq) ^ 2 / 4 + vq ^ 2)))) / 2 := by
  have hder : HasDerivAt (fun dl ↦ (2 * b1 + wq - dl) / 2 + √((dl - wq) ^ 2 / 4 + vq ^ 2)) _ dl :=
    (((hasDerivAt_id' _).const_sub (2 * b1 + wq)).div_const 2).fun_add ((((((hasDerivAt_id' _).sub_const wq).fun_pow 2).div_const 4).add_const (vq ^ 2)).sqrt (by positivity))
  rw [hder.deriv]
  ring

/-- The coefficient 2f₁ − f₂ of dl in the Hall reference energy, minus 1, equals [ka·rr·(1 − 2ka) − 1] / [(1 + ka·rr)(1 + ka²·rr)]. -/
theorem hall_reference_coefficient_sub_one (ka rr : ℝ) (hka : 0 < ka) (hrr : 0 < rr) :
    2 * ka * rr / (1 + ka * rr) - ka ^ 2 * rr / (1 + ka ^ 2 * rr) - 1 = (ka * rr * (1 - 2 * ka) - 1) / ((1 + ka * rr) * (1 + ka ^ 2 * rr)) := by
  field_simp
  ring

end DonorDepthAndHallReferenceEnergy
